import Mathlib

/-!
# Langevin capture of an ion by a polarisable neutral: potential, centrifugal barrier and radial motion

A point ion of charge q (the elementary charge) attracts a neutral without permanent multipoles and of polarisability volume av. Motion is classical; units are SI, with vacuum permittivity ep. At separation r the ion's field q/(4π·ep·r²) induces the dipole av·q/r². The interaction potential is −Cs/r⁴, with Cs = av·q²/(8π·ep).

For centre-of-mass collision energy En and impact parameter b, the radial motion has the effective potential En·b²/r² − Cs/r⁴. Its barrier height equals En at the critical impact parameter bc = (4·Cs/En)^(1/4); the barrier then lies at rc = bc/√2. Pairs with b < bc are captured, meaning that r reaches zero. The squared ratio of radial velocity to initial relative speed is 1 − b²/r² + bc⁴/(4r⁴) = (g(r) − b²)/r², where g(r) = r² + rc⁴/r². All variables in the theorems are positive.
-/

open Real

namespace LangevinCaptureOfAnIonBy

/-- Minus one half of the product of the induced dipole and the ion's field equals the polarisation potential −av·q²/(8π·ep·r⁴). -/
theorem neg_half_dipole_times_field_eq_polarisation_potential (r av q ep : ℝ) (hr : 0 < r) (hav : 0 < av) (hq : 0 < q) (hep : 0 < ep) :
    (-(av * q / r ^ 2)) * (q / (4 * π * ep * r ^ 2)) / 2 = (-av) * q ^ 2 / (8 * π * ep * r ^ 4) := by
  ring

/-- The derivative of the effective potential En·b²/r² − Cs/r⁴ with respect to the separation r is −2·En·b²/r³ + 4·Cs/r⁵. -/
theorem effective_potential_slope (r b Cs En : ℝ) (hr : 0 < r) (hb : 0 < b) (hCs : 0 < Cs) (hEn : 0 < En) :
    deriv (fun r ↦ En * b ^ 2 / r ^ 2 - Cs / r ^ 4) r = (-2) * En * b ^ 2 / r ^ 3 + 4 * Cs / r ^ 5 := by
  have hder : HasDerivAt (fun r ↦ En * b ^ 2 / r ^ 2 - Cs / r ^ 4) _ r :=
    ((hasDerivAt_const _ (En * b ^ 2)).fun_div ((hasDerivAt_id' _).fun_pow 2) (by positivity)).fun_sub ((hasDerivAt_const _ Cs).fun_div ((hasDerivAt_id' _).fun_pow 4) (by positivity))
  rw [hder.deriv]
  field_simp
  ring

/-- At the separation r = √(2·Cs/(En·b²)), the centrifugal term En·b²/r² and the magnitude Cs/r⁴ of the attractive potential have the same derivative with respect to r. -/
theorem centrifugal_and_attractive_slopes_balance_at_barrier (b Cs En : ℝ) (hb : 0 < b) (hCs : 0 < Cs) (hEn : 0 < En) :
    deriv (fun r ↦ En * b ^ 2 / r ^ 2) (√(2 * Cs / (En * b ^ 2))) = deriv (fun r ↦ Cs / r ^ 4) (√(2 * Cs / (En * b ^ 2))) := by
  have hder1 : HasDerivAt (fun r ↦ En * b ^ 2 / r ^ 2) _ (√(2 * Cs / (En * b ^ 2))) :=
    (hasDerivAt_const _ (En * b ^ 2)).fun_div ((hasDerivAt_id' _).fun_pow 2) (by positivity)
  have hder2 : HasDerivAt (fun r ↦ Cs / r ^ 4) _ (√(2 * Cs / (En * b ^ 2))) :=
    (hasDerivAt_const _ Cs).fun_div ((hasDerivAt_id' _).fun_pow 4) (by positivity)
  rw [hder1.deriv, hder2.deriv]
  grind

/-- The expression 1 − b²/r² + bc⁴/(4r⁴) for the squared ratio of radial velocity to initial relative speed equals the square (bc²/(2r²) − b²/bc²)² plus the term 1 − b⁴/bc⁴, which does not depend on r. -/
theorem radial_velocity_ratio_sq_completed_square (r b bc : ℝ) (hr : 0 < r) (hb : 0 < b) (hbc : 0 < bc) :
    1 - b ^ 2 / r ^ 2 + bc ^ 4 / (4 * r ^ 4) = (bc ^ 2 / (2 * r ^ 2) - b ^ 2 / bc ^ 2) ^ 2 + 1 - b ^ 4 / bc ^ 4 := by
  field_simp
  ring

/-- The function g(r) = r² + rc⁴/r², the squared impact parameter for which the radial velocity vanishes at separation r, equals 2·rc² plus the square (r − rc²/r)². -/
theorem turning_impact_parameter_sq_completed_square (r rc : ℝ) (hr : 0 < r) (hrc : 0 < rc) :
    r ^ 2 + rc ^ 4 / r ^ 2 = 2 * rc ^ 2 + (r - rc ^ 2 / r) ^ 2 := by
  field_simp
  ring

end LangevinCaptureOfAnIonBy
